import Mathlib

/-!
# Reactant depletion in a horizontal epitaxy channel: total capture and cancellation of pressure

Gas flows steadily at uniform speed U through a flat channel of height H. A dilute reactant has diffusion coefficient D and inlet number density c0. The lower wall captures every reactant molecule reaching it, the upper wall none; axial diffusion is neglected. The following results are taken as given. The deposition flux at downstream distance x is (2·D·c0/H)·Σ exp(−(2n+1)²·x/Ls), summed over n ≥ 0, with depletion length Ls = 4·U·H²/(π²·D). Its integral over x > 0, the total capture, is (2·D·c0/H)·Ls·π²/8.

For an ideal gas at pressure P and temperature th, U = G·Rg·th/(H·P) and c0 = fr·P/(kb·th). Here G is the molar gas flow per unit width, fr the reactant's inlet mole fraction, Rg the gas constant and kb Boltzmann's constant. Also D = kd/P, with kd constant at fixed temperature. All parameters are positive.
-/

open Real

namespace ReactantDepletionInAHorizontalEpitaxy

/-- With Ls = 4·U·H²/(π²·D), the total-capture expression (2·D·c0/H)·Ls·π²/8 equals U·H·c0, the reactant fed per unit time and unit width. -/
theorem total_capture_expression_eq_feed (H U D c0 Ls : ℝ) (hH : 0 < H) (hU : 0 < U) (hD : 0 < D) (hc0 : 0 < c0)
    (eLs : Ls = 4 * U * H ^ 2 / (π ^ 2 * D)) :
    2 * D * c0 / H * Ls * π ^ 2 / 8 = U * H * c0 := by
  subst eLs
  field_simp
  ring

/-- Substituting U = G·Rg·th/(H·P) and D = kd/P into the depletion length 4·U·H²/(π²·D) gives 4·Rg·th·G·H/(π²·kd), which is independent of pressure at fixed molar flow and temperature. -/
theorem pressure_cancels_from_depletion_length (H G P kd Rg th : ℝ) (hH : 0 < H) (hG : 0 < G) (hP : 0 < P) (hkd : 0 < kd) (hRg : 0 < Rg)
    (hth : 0 < th) :
    4 * (G * Rg * th / (H * P)) * H ^ 2 / (π ^ 2 * (kd / P)) = 4 * Rg * th * G * H / (π ^ 2 * kd) := by
  field_simp

/-- Substituting D = kd/P and c0 = fr·P/(kb·th) into the flux prefactor 2·D·c0/H gives 2·kd·fr/(kb·th·H), which is independent of pressure at fixed inlet mole fraction and temperature. -/
theorem pressure_cancels_from_flux_prefactor (H P kd th fr kb : ℝ) (hH : 0 < H) (hP : 0 < P) (hkd : 0 < kd) (hth : 0 < th)
    (hfr : 0 < fr) (hkb : 0 < kb) :
    2 * (kd / P) * (fr * P / (kb * th)) / H = 2 * kd * fr / (kb * th * H) := by
  field_simp

end ReactantDepletionInAHorizontalEpitaxy
